import Mathlib

/-!
# Apparent gas release in the pressure-rise method with recapture

A chamber of volume vv is isolated from its pump at time zero. Carbon monoxide, an ideal gas at uniform, constant temperature, is released from the walls and a hot-filament gauge and partly captured again by them. Release rate and capture speed are constant, captured molecules stay captured, and there are no leaks.

q0 is the gross release rate in pressure–volume units (k_B·T times the molecules released per unit time). ss is the total capture speed of walls and gauge, as gas volume cleared per unit time. p0 is the pressure at closing, r the time since closing, pr the pressure at time r, and tt the full length of the measuring interval. The apparent release is vv times the pressure rise over the interval, divided by tt. sp is the speed of the pump that acts on the chamber before closing.
-/

open Real

namespace ApparentGasReleaseInThePressure

/-- The exponential pressure curve satisfies the balance equation: volume times the time derivative of the pressure equals the gross release rate minus capture speed times pressure. -/
theorem pressure_curve_satisfies_release_capture_balance (r vv ss q0 p0 pr : ℝ) (hr : 0 < r) (hvv : 0 < vv) (hss : 0 < ss) (hq0 : 0 < q0)
    (hp0 : 0 < p0)
    (epr : pr = p0 * exp ((-ss) * r / vv) + q0 / ss * (1 - exp ((-ss) * r / vv))) :
    vv * deriv (fun r ↦ p0 * exp ((-ss) * r / vv) + q0 / ss * (1 - exp ((-ss) * r / vv))) r = q0 - ss * pr := by
  subst epr
  have hder : HasDerivAt (fun r ↦ p0 * exp ((-ss) * r / vv) + q0 / ss * (1 - exp ((-ss) * r / vv))) _ r :=
    ((((hasDerivAt_id' _).const_mul (-ss)).div_const vv).exp.const_mul p0).fun_add (((((hasDerivAt_id' _).const_mul (-ss)).div_const vv).exp.const_sub 1).const_mul (q0 / ss))
  rw [hder.deriv]
  field_simp
  ring

/-- For the exponential pressure curve, the apparent release equals the net release rate at closing, q0 − ss·p0, times the bias factor (1 − e⁻ˣ)/x with x = ss·tt/vv. -/
theorem apparent_release_eq_initial_net_release_mul_bias_factor (tt vv ss q0 p0 : ℝ) (htt : 0 < tt) (hvv : 0 < vv) (hss : 0 < ss) (hq0 : 0 < q0)
    (hp0 : 0 < p0) :
    vv * (p0 * exp ((-ss) * tt / vv) + q0 / ss * (1 - exp ((-ss) * tt / vv)) - p0) / tt = (q0 - ss * p0) * (1 - exp ((-ss) * tt / vv)) / (ss * tt / vv) := by
  field_simp
  ring

/-- At the pressure q0/(ss + sp), the gross release rate minus the capture rate ss·q0/(ss + sp) equals the gross release rate times sp/(sp + ss). -/
theorem net_release_at_pumped_steady_pressure (ss sp q0 : ℝ) (hss : 0 < ss) (hsp : 0 < sp) (hq0 : 0 < q0) :
    q0 - ss * q0 / (ss + sp) = q0 * sp / (sp + ss) := by
  field_simp
  ring

end ApparentGasReleaseInThePressure
